import Mathlib

/-!
# Error propagation coefficients for the tight-binding parameters of Bernal bilayer graphene

Bernal bilayer graphene is modelled with non-dimer sites at energy zero, dimer sites at energy Δ coupled by γ₁ > |Δ|, and in-plane coupling of magnitude u = ħvk, with velocity v and fixed distance k from a K point. Other couplings and interlayer bias are neglected.

Here x is the lowest conduction energy, −y the highest valence energy, and z the conduction state's weight on the dimer sites; x, y, z are positive. The symbol us denotes u², and qs denotes u²/(xy). The model's solution is taken as given:

us = x²(1−z)/z,
qs = x(1−z)/(yz),
γ₁ = (x+y)(qs−1)/2,
Δ = (x−y)(qs+1)/2.

The theorems compute partial derivatives with respect to x, y or z, the other two held fixed. These are coefficients of first-order error propagation.
-/

open Real

namespace ErrorPropagationCoefficientsForTheTight

/-- For z ≠ 1, the derivative of u² with respect to the dimer weight z, divided by 2u², equals −1/[2z(1 − z)]. This is the relative change of the velocity v per unit change of z. -/
theorem relative_sensitivity_of_velocity_to_dimer_weight (x z us : ℝ) (hx : 0 < x) (hz : 0 < z) (hne : 2 * us ≠ 0) (hne1 : 2 * z * (1 - z) ≠ 0)
    (eus : us = x ^ 2 * (1 - z) / z) :
    deriv (fun z ↦ x ^ 2 * (1 - z) / z) z / (2 * us) = (-1) / (2 * z * (1 - z)) := by
  subst eus
  have hder : HasDerivAt (fun z ↦ x ^ 2 * (1 - z) / z) _ z :=
    (((hasDerivAt_id' _).const_sub 1).const_mul (x ^ 2)).fun_div (hasDerivAt_id' _) (by positivity)
  rw [hder.deriv]
  field_simp
  ring

/-- The derivative of the dimer coupling γ₁ with respect to the conduction energy x is (qs − 1)/2 + (x + y)·qs/(2x). -/
theorem deriv_dimer_coupling_wrt_conduction_energy (x y z qs : ℝ) (hx : 0 < x) (hy : 0 < y) (hz : 0 < z) (eqs : qs = x * (1 - z) / (y * z)) :
    deriv (fun x ↦ (x + y) * (x * (1 - z) / (y * z) - 1) / 2) x = (qs - 1) / 2 + (x + y) * qs / (2 * x) := by
  subst eqs
  have hder : HasDerivAt (fun x ↦ (x + y) * (x * (1 - z) / (y * z) - 1) / 2) _ x :=
    (((hasDerivAt_id' _).add_const y).fun_mul ((((hasDerivAt_id' _).mul_const (1 - z)).div_const (y * z)).sub_const 1)).div_const 2
  rw [hder.deriv]
  field_simp

/-- The derivative of the dimer coupling γ₁ with respect to y, the magnitude of the valence energy, is (qs − 1)/2 − (x + y)·qs/(2y). -/
theorem deriv_dimer_coupling_wrt_valence_energy_magnitude (x y z qs : ℝ) (hx : 0 < x) (hy : 0 < y) (hz : 0 < z) (eqs : qs = x * (1 - z) / (y * z)) :
    deriv (fun y ↦ (x + y) * (x * (1 - z) / (y * z) - 1) / 2) y = (qs - 1) / 2 - (x + y) * qs / (2 * y) := by
  subst eqs
  have hder : HasDerivAt (fun y ↦ (x + y) * (x * (1 - z) / (y * z) - 1) / 2) _ y :=
    (((hasDerivAt_id' _).const_add x).fun_mul (((hasDerivAt_const _ (x * (1 - z))).fun_div ((hasDerivAt_id' _).mul_const z) (by positivity)).sub_const 1)).div_const 2
  rw [hder.deriv]
  field_simp
  ring

/-- For z ≠ 1, the derivative of the dimer coupling γ₁ with respect to the dimer weight z is −(x + y)·qs/[2z(1 − z)]. -/
theorem deriv_dimer_coupling_wrt_dimer_weight (x y z qs : ℝ) (hx : 0 < x) (hy : 0 < y) (hz : 0 < z) (hne : 2 * z * (1 - z) ≠ 0)
    (eqs : qs = x * (1 - z) / (y * z)) :
    deriv (fun z ↦ (x + y) * (x * (1 - z) / (y * z) - 1) / 2) z = (-(x + y)) * qs / (2 * z * (1 - z)) := by
  subst eqs
  have hder : HasDerivAt (fun z ↦ (x + y) * (x * (1 - z) / (y * z) - 1) / 2) _ z :=
    ((((((hasDerivAt_id' _).const_sub 1).const_mul x).fun_div ((hasDerivAt_id' _).const_mul y) (by positivity)).sub_const 1).const_mul (x + y)).div_const 2
  rw [hder.deriv]
  grind

/-- The derivative of the dimer site energy Δ with respect to the conduction energy x is (qs + 1)/2 + (x − y)·qs/(2x). -/
theorem deriv_dimer_site_energy_wrt_conduction_energy (x y z qs : ℝ) (hx : 0 < x) (hy : 0 < y) (hz : 0 < z) (eqs : qs = x * (1 - z) / (y * z)) :
    deriv (fun x ↦ (x - y) * (x * (1 - z) / (y * z) + 1) / 2) x = (qs + 1) / 2 + (x - y) * qs / (2 * x) := by
  subst eqs
  have hder : HasDerivAt (fun x ↦ (x - y) * (x * (1 - z) / (y * z) + 1) / 2) _ x :=
    (((hasDerivAt_id' _).sub_const y).fun_mul ((((hasDerivAt_id' _).mul_const (1 - z)).div_const (y * z)).add_const 1)).div_const 2
  rw [hder.deriv]
  field_simp

/-- The derivative of the dimer site energy Δ with respect to y, the magnitude of the valence energy, is −(qs + 1)/2 − (x − y)·qs/(2y). -/
theorem deriv_dimer_site_energy_wrt_valence_energy_magnitude (x y z qs : ℝ) (hx : 0 < x) (hy : 0 < y) (hz : 0 < z) (eqs : qs = x * (1 - z) / (y * z)) :
    deriv (fun y ↦ (x - y) * (x * (1 - z) / (y * z) + 1) / 2) y = (-(qs + 1)) / 2 - (x - y) * qs / (2 * y) := by
  subst eqs
  have hder : HasDerivAt (fun y ↦ (x - y) * (x * (1 - z) / (y * z) + 1) / 2) _ y :=
    (((hasDerivAt_id' _).const_sub x).fun_mul (((hasDerivAt_const _ (x * (1 - z))).fun_div ((hasDerivAt_id' _).mul_const z) (by positivity)).add_const 1)).div_const 2
  rw [hder.deriv]
  field_simp
  ring

/-- For z ≠ 1, the derivative of the dimer site energy Δ with respect to the dimer weight z is −(x − y)·qs/[2z(1 − z)]. -/
theorem deriv_dimer_site_energy_wrt_dimer_weight (x y z qs : ℝ) (hx : 0 < x) (hy : 0 < y) (hz : 0 < z) (hne : 2 * z * (1 - z) ≠ 0)
    (eqs : qs = x * (1 - z) / (y * z)) :
    deriv (fun z ↦ (x - y) * (x * (1 - z) / (y * z) + 1) / 2) z = (-(x - y)) * qs / (2 * z * (1 - z)) := by
  subst eqs
  have hder : HasDerivAt (fun z ↦ (x - y) * (x * (1 - z) / (y * z) + 1) / 2) _ z :=
    ((((((hasDerivAt_id' _).const_sub 1).const_mul x).fun_div ((hasDerivAt_id' _).const_mul y) (by positivity)).add_const 1).const_mul (x - y)).div_const 2
  rw [hder.deriv]
  grind

end ErrorPropagationCoefficientsForTheTight
